import Mathlib

/-!
# Cosine modes of the steady temperature rise in a slab heated on top and cooled below

A homogeneous, isotropic slab of width W, thickness t and constant conductivity k is heated through its top face. The bottom face loses heat to a sink with a constant coefficient h, and the sides are adiabatic. With x running across the width, a top flux q cos(nπx/W), n ≥ 1, gives the steady rise (qt/k) U(zz) cos(nπx/W) above the sink. The dimensionless depth profile is

U(zz) = [mu cosh(mu (1 − zz)) + Bs sinh(mu (1 − zz))] / [mu (mu sinh mu + Bs cosh mu)].

Here zz is the depth divided by t (0 at the top, 1 at the bottom), mu = nπt/W is the wavenumber of the mode times the thickness, and Bs = ht/k is the Biot number. Both mu and Bs are positive. The theorems write U out in full, and U′ denotes its derivative with respect to zz.
-/

open Real

namespace CosineModesOfTheSteadyTemperature

/-- The depth profile satisfies −U′(0) = 1: the dimensionless heat flux into the top face is one. -/
theorem mode_profile_has_unit_flux_at_top (mu Bs : ℝ) (hmu : 0 < mu) (hBs : 0 < Bs) :
    -deriv (fun zz ↦ (mu * cosh (mu * (1 - zz)) + Bs * sinh (mu * (1 - zz))) / (mu * (mu * sinh mu + Bs * cosh mu))) 0 = 1 := by
  have hder : HasDerivAt (fun zz ↦ (mu * cosh (mu * (1 - zz)) + Bs * sinh (mu * (1 - zz))) / (mu * (mu * sinh mu + Bs * cosh mu))) _ 0 :=
    (((((hasDerivAt_id' _).const_sub 1).const_mul mu).cosh.const_mul mu).fun_add ((((hasDerivAt_id' _).const_sub 1).const_mul mu).sinh.const_mul Bs)).div_const (mu * (mu * sinh mu + Bs * cosh mu))
  rw [hder.deriv]
  field_simp
  ring

/-- The depth profile satisfies −U′(1) = Bs U(1): the dimensionless heat flux out of the bottom face equals the Biot number times the dimensionless rise there. -/
theorem mode_profile_satisfies_cooling_condition_at_bottom (mu Bs : ℝ) (hmu : 0 < mu) (hBs : 0 < Bs) :
    -deriv (fun zz ↦ (mu * cosh (mu * (1 - zz)) + Bs * sinh (mu * (1 - zz))) / (mu * (mu * sinh mu + Bs * cosh mu))) 1 = Bs * ((mu * cosh (mu * (1 - 1)) + Bs * sinh (mu * (1 - 1))) / (mu * (mu * sinh mu + Bs * cosh mu))) := by
  have hder : HasDerivAt (fun zz ↦ (mu * cosh (mu * (1 - zz)) + Bs * sinh (mu * (1 - zz))) / (mu * (mu * sinh mu + Bs * cosh mu))) _ 1 :=
    (((((hasDerivAt_id' _).const_sub 1).const_mul mu).cosh.const_mul mu).fun_add ((((hasDerivAt_id' _).const_sub 1).const_mul mu).sinh.const_mul Bs)).div_const (mu * (mu * sinh mu + Bs * cosh mu))
  rw [hder.deriv]
  simp
  ring

/-- At the top face, the depth profile takes the value U(0) = (mu + Bs tanh mu) / [mu (mu tanh mu + Bs)]. -/
theorem mode_profile_top_value_in_tanh_form (mu Bs : ℝ) (hmu : 0 < mu) (hBs : 0 < Bs) :
    (mu * cosh (mu * (1 - 0)) + Bs * sinh (mu * (1 - 0))) / (mu * (mu * sinh mu + Bs * cosh mu)) = (mu + Bs * tanh mu) / (mu * (mu * tanh mu + Bs)) := by
  simp only [Real.sinh_eq, Real.cosh_eq, Real.tanh_eq_sinh_div_cosh]
  field_simp
  ring

end CosineModesOfTheSteadyTemperature
